import Mathlib

/-!
# Filling of oxide traps by tunnelling and the slope of the threshold voltage shift

Channel electrons tunnel into independent, initially empty oxide traps of uniform density, shifting a transistor's threshold voltage. Channel electron density and temperature are constant. The stress time is t; r1 and r2 are a trap's capture and emission rates. For a flat barrier the trap time constant is τ₀·exp(z), where z is depth in units of λ, the decay length of the electron probability density. With u = t/τ₀ and L = ln u, the occupancy relative to its final value is F = 1−exp(−u·exp(−z)).

For a barrier tilted by a uniform field (WKB rate, trapped charge's field neglected), traps are taken as filled up to a sharp front at depth xₘ. Here d is the oxide thickness, a the depth where the barrier would vanish, and y = 1−xₘ/a. The threshold shift's slope against L is then proportional to (1−a(1−y)/d)/√y.
-/

open Real

namespace FillingOfOxideTrapsByTunnelling

/-- For positive rates and time, the occupancy f = r1/(r1+r2)·(1 − exp(−(r1+r2)t)) has the time derivative r1 − r1·(1 − exp(−(r1+r2)t)). This expression equals r1·(1 − f) − r2·f, capture minus emission. -/
theorem trap_occupancy_solves_rate_equation (t r1 r2 : ℝ) (ht : 0 < t) (hr1 : 0 < r1) (hr2 : 0 < r2) :
    deriv (fun t ↦ r1 / (r1 + r2) * (1 - exp ((-(r1 + r2)) * t))) t = r1 - r1 * (1 - exp ((-(r1 + r2)) * t)) := by
  have hder : HasDerivAt (fun t ↦ r1 / (r1 + r2) * (1 - exp ((-(r1 + r2)) * t))) _ t :=
    (((hasDerivAt_id' _).const_mul (-(r1 + r2))).exp.const_sub 1).const_mul (r1 / (r1 + r2))
  rw [hder.deriv]
  field_simp
  ring

/-- For u > 0, minus the derivative of the filling profile F = 1 − exp(−u·exp(−z)) with respect to the reduced depth z is u·exp(−z)·exp(−u·exp(−z)). -/
theorem neg_depth_derivative_of_filling_profile (u z : ℝ) (hu : 0 < u) :
    -deriv (fun z ↦ 1 - exp ((-u) * exp (-z))) z = u * exp (-z) * exp ((-u) * exp (-z)) := by
  have hder : HasDerivAt (fun z ↦ 1 - exp ((-u) * exp (-z))) _ z :=
    ((hasDerivAt_id' _).fun_neg.exp.const_mul (-u)).exp.const_sub 1
  rw [hder.deriv]
  ring

/-- At fixed reduced depth z, the derivative of the filling profile F = 1 − exp(−exp(L − z)) with respect to the logarithmic time L is exp(L − z)·exp(−exp(L − z)). -/
theorem log_time_derivative_of_filling_profile (z L : ℝ) :
    deriv (fun L ↦ 1 - exp (-exp (L - z))) L = exp (L - z) * exp (-exp (L - z)) := by
  have hder : HasDerivAt (fun L ↦ 1 - exp (-exp (L - z))) _ L :=
    ((hasDerivAt_id' _).sub_const z).exp.fun_neg.exp.const_sub 1
  rw [hder.deriv]
  ring

/-- For positive y, a and d, minus the derivative with respect to y of the tilted-barrier slope factor (1 − a(1 − y)/d)/√y is (a(1 − y) + d − 2a)/(2d·(√y)³), where a(1 − y) is the front depth xₘ. -/
theorem derivative_of_tilted_barrier_slope_factor (y a d : ℝ) (hy : 0 < y) (ha : 0 < a) (hd : 0 < d) :
    -deriv (fun y ↦ (1 - a * (1 - y) / d) / √y) y = (a * (1 - y) + d - 2 * a) / (2 * d * (√y) ^ 3) := by
  have hder : HasDerivAt (fun y ↦ (1 - a * (1 - y) / d) / √y) _ y :=
    (((((hasDerivAt_id' _).const_sub 1).const_mul a).div_const d).const_sub 1).fun_div ((hasDerivAt_id' _).sqrt (by positivity)) (by positivity)
  rw [hder.deriv]
  field_simp
  rw [Real.sq_sqrt (by positivity)]
  ring

end FillingOfOxideTrapsByTunnelling
